import Mathlib

/-!
# Field and voltage of the depletion shell around a hemispherical pore tip

A hemispherical pore tip of radius r in n-type germanium is surrounded by a depletion shell that ends at radius R. All donors in the shell are ionized, with no mobile charge; the semiconductor beyond R is neutral and field-free. The tip surface is an equipotential, and no flux crosses the flat annulus closing the half shell.

The distance from the centre is rho, and k = qN/ε, with elementary charge q, donor density N and uniform permittivity ε. The ratio of the radii is x = R/r, so R appears also as x·r. Vx is the potential of the neutral bulk minus that of the tip surface, and Ex is the field magnitude at the tip surface. The abbreviations are dlt = 3(x + 1)/((x − 1)(2x + 1)) and g = 2(x² + x + 1)²/(3(2x + 1)).
-/

open Real

namespace FieldAndVoltageOfTheDepletion

/-- The field magnitude k/3 · (R³/rho² − rho) in the shell has the derivative −k/3 · (2R³/rho³ + 1) with respect to rho. -/
theorem deriv_field_magnitude_in_shell (R rho k : ℝ) (hR : 0 < R) (hrho : 0 < rho) (hk : 0 < k) :
    deriv (fun rho ↦ k / 3 * (R ^ 3 / rho ^ 2 - rho)) rho = (-k) / 3 * (2 * R ^ 3 / rho ^ 3 + 1) := by
  have hder : HasDerivAt (fun rho ↦ k / 3 * (R ^ 3 / rho ^ 2 - rho)) _ rho :=
    (((hasDerivAt_const _ (R ^ 3)).fun_div ((hasDerivAt_id' _).fun_pow 2) (by positivity)).fun_sub (hasDerivAt_id' _)).const_mul (k / 3)
  rw [hder.deriv]
  field_simp
  ring

/-- With R = x·r, the shell voltage k/6 · (2R³/r − 3R² + r²) equals k·r²/6 · (x − 1)²(2x + 1). -/
theorem shell_voltage_in_terms_of_radius_ratio (r k x Vx : ℝ) (hr : 0 < r) (hk : 0 < k) (hx : 0 < x)
    (eVx : Vx = k * r ^ 2 / 6 * (x - 1) ^ 2 * (2 * x + 1)) :
    k / 6 * (2 * (x * r) ^ 3 / r - 3 * (x * r) ^ 2 + r ^ 2) = Vx := by
  subst eVx
  field_simp
  ring

/-- With R = x·r, the field magnitude k(R³ − r³)/(3r²) at the tip equals k·r/3 · (x³ − 1). -/
theorem tip_field_in_terms_of_radius_ratio (r k x Ex : ℝ) (hr : 0 < r) (hk : 0 < k) (hx : 0 < x)
    (eEx : Ex = k * r / 3 * (x ^ 3 - 1)) :
    k * ((x * r) ^ 3 - r ^ 3) / (3 * r ^ 2) = Ex := by
  subst eEx
  field_simp

/-- The tip radius times the field at the tip, divided by the shell voltage, equals 1 + dlt. -/
theorem radius_mul_tip_field_div_voltage_eq_one_add_dlt (r k x Ex Vx dlt : ℝ) (hr : 0 < r) (hk : 0 < k) (hx : 0 < x)
    (hne : (x - 1) * (2 * x + 1) ≠ 0) (hne1 : Vx ≠ 0) (eEx : Ex = k * r / 3 * (x ^ 3 - 1))
    (eVx : Vx = k * r ^ 2 / 6 * (x - 1) ^ 2 * (2 * x + 1))
    (edlt : dlt = 3 * (x + 1) / ((x - 1) * (2 * x + 1))) :
    r * Ex / Vx = 1 + dlt := by
  subst edlt eVx eEx
  grind

/-- The remainder dlt splits into the partial fractions 2/(x − 1) − 1/(2x + 1). -/
theorem dlt_partial_fractions (x dlt : ℝ) (hx : 0 < x) (hne : (x - 1) * (2 * x + 1) ≠ 0) (hne1 : x - 1 ≠ 0)
    (edlt : dlt = 3 * (x + 1) / ((x - 1) * (2 * x + 1))) :
    dlt = 2 / (x - 1) - 1 / (2 * x + 1) := by
  subst edlt
  field_simp
  ring

/-- The square of the field at the tip, divided by k times the shell voltage, equals g, which depends on the radius ratio x alone. -/
theorem tip_field_sq_div_k_mul_voltage_eq_g (r k x Ex Vx g : ℝ) (hr : 0 < r) (hk : 0 < k) (hx : 0 < x) (hne : k * Vx ≠ 0)
    (eEx : Ex = k * r / 3 * (x ^ 3 - 1))
    (eVx : Vx = k * r ^ 2 / 6 * (x - 1) ^ 2 * (2 * x + 1))
    (eg : g = 2 * (x ^ 2 + x + 1) ^ 2 / (3 * (2 * x + 1))) :
    Ex ^ 2 / (k * Vx) = g := by
  subst eg eVx eEx
  grind

end FieldAndVoltageOfTheDepletion
